import Mathlib

/-!
# Spectral hole burning in Er³⁺-doped silica: single-ion line and saturation

Er³⁺ ions in an optically thin layer of amorphous silica are modelled as two-level systems with fixed frequencies. A monochromatic laser pumps them uniformly to steady state. All ions share the coherence time T and the population lifetime tau, which is much longer than T. The ground and excited fractions of the population add up to 1, and the population difference is ground minus excited. Rp is the pump rate, which multiplies this difference to give the net excitation rate. The offset of an ion's centre frequency from the laser is d, taken positive, and a = 1/(2πT) is the half-width at half maximum of one ion's line, both in ordinary frequency. The pump intensity divided by the saturation intensity is q, so that 2·Rp·tau = q·a²/(d² + a²).
-/

open Real

namespace SpectralHoleBurningInErDoped

/-- At an offset δ = 1/(2πT) from its centre, the ion's line T/(1 + (2πδT)²) has the value T/2, half its value at the centre. -/
theorem ion_line_at_half_width_eq_half_peak (T : ℝ) (hT : 0 < T) :
    T / (1 + (2 * π * (1 / (2 * π * T)) * T) ^ 2) = T / 2 := by
  field_simp
  ring

/-- When the population difference is 1/(1 + 2·Rp·tau), the net excitation rate equals the decay rate of the excited population. -/
theorem steady_state_pumping_balances_decay (Rp tau : ℝ) (hRp : 0 < Rp) (htau : 0 < tau) :
    Rp / (1 + 2 * Rp * tau) = (1 - 1 / (1 + 2 * Rp * tau)) / (2 * tau) := by
  field_simp
  ring

/-- The amount by which pumping lowers the population difference below 1 is a Lorentzian in the offset d, with half-width a·√(1 + q). -/
theorem missing_population_difference_eq_broadened_lorentzian (d a q : ℝ) (hd : 0 < d) (ha : 0 < a) (hq : 0 < q) :
    1 - 1 / (1 + q * a ^ 2 / (d ^ 2 + a ^ 2)) = q * a ^ 2 / (d ^ 2 + a ^ 2 * (1 + q)) := by
  field_simp
  ring

end SpectralHoleBurningInErDoped
